import Mathlib

/-!
# Pressure step at the endpoint of a fluorine clean of SiO₂

Atomic fluorine removes an SiO₂ film as SiF₄ and O₂; unconsumed F leaves as F or, after recombination, as unreactive F₂. The gas is ideal and well mixed, with fixed temperature T and the same volumetric pumping speed s for all species. The film consumes F atoms at k times their number density, and recombination consumes them at w times that density. At endpoint only k drops to zero. The steady pressure after endpoint minus that before is D = g·k/(2(s + w)(s + w + k)), where g is k_B·T times the number of F atoms fed per unit time. Before endpoint, u is the fraction of fed F atoms consumed by the film; r is the fraction of unconsumed F atoms that recombine. In the variant with y, a fraction y of the film's oxygen leaves as O atoms and the rest as O₂.
-/

open Real

namespace PressureStepAtTheEndpointOf

/-- Before endpoint, the outflow of particles other than inert gas, per F atom fed, is half of one plus the fraction of fed fluorine that leaves as F atoms. -/
theorem outflow_before_endpoint_from_atomic_fluorine_fraction (u r : ℝ) (hu : 0 < u) (hr : 0 < r) :
    (1 - u) * (1 - r / 2) + u / 2 = (1 + (1 - u) * (1 - r)) / 2 := by
  ring

/-- When a fraction y of the film's oxygen leaves as O atoms, the change in particle outflow at endpoint, per F atom that the film consumed before it, is (2 − 2r − y)/4. -/
theorem outflow_change_per_consumed_fluorine_for_oxygen_split (r y : ℝ) (hr : 0 < r) (hy : 0 < y) :
    1 - r / 2 - (1 + 1 + y) / 4 = (2 - 2 * r - y) / 4 := by
  ring

/-- The derivative of the logarithm of the pressure step with respect to the recombination coefficient w, taken at w = 0, is −(1/s + 1/(s + k)). -/
theorem log_deriv_pressure_step_at_zero_recombination (k s g : ℝ) (hk : 0 < k) (hs : 0 < s) (hg : 0 < g) (hne : 2 * (s + 0) * (s + 0 + k) ≠ 0) :
    deriv (fun w ↦ log (g * k / (2 * (s + w) * (s + w + k)))) 0 = -(1 / s + 1 / (s + k)) := by
  have hder : HasDerivAt (fun w ↦ log (g * k / (2 * (s + w) * (s + w + k)))) _ 0 :=
    ((hasDerivAt_const _ (g * k)).fun_div ((((hasDerivAt_id' _).const_add s).const_mul 2).fun_mul (((hasDerivAt_id' _).const_add s).add_const k)) (by positivity)).log (by positivity)
  rw [hder.deriv]
  field_simp
  ring

/-- The derivative of the logarithm of the pressure step formula with respect to the pumping speed s, taken at s = 0, is −(1/w + 1/(w + k)). -/
theorem log_deriv_pressure_step_at_zero_pumping_speed (k w g : ℝ) (hk : 0 < k) (hw : 0 < w) (hg : 0 < g) (hne : 2 * (0 + w) * (0 + w + k) ≠ 0) :
    deriv (fun s ↦ log (g * k / (2 * (s + w) * (s + w + k)))) 0 = -(1 / w + 1 / (w + k)) := by
  have hder : HasDerivAt (fun s ↦ log (g * k / (2 * (s + w) * (s + w + k)))) _ 0 :=
    ((hasDerivAt_const _ (g * k)).fun_div ((((hasDerivAt_id' _).add_const w).const_mul 2).fun_mul (((hasDerivAt_id' _).add_const w).add_const k)) (by positivity)).log (by positivity)
  rw [hder.deriv]
  field_simp
  ring

/-- The ratio of the pressure step D to g/(2s) is 1/((1 + w/s)(1 + (s/k)(1 + w/s))). -/
theorem pressure_step_relative_to_inverse_pumping_speed_law (k w s g D : ℝ) (hk : 0 < k) (hw : 0 < w) (hs : 0 < s) (hg : 0 < g)
    (eD : D = g * k / (2 * (s + w) * (s + w + k))) :
    1 / ((1 + w / s) * (1 + s / k * (1 + w / s))) = D * 2 * s / g := by
  subst eD
  field_simp
  ring

/-- At fixed k, w and g, the local exponent of the pressure step in the pumping speed s is −s/(s + w) − s/(s + w + k). -/
theorem local_exponent_of_pressure_step_in_pumping_speed (k w s g : ℝ) (hk : 0 < k) (hw : 0 < w) (hs : 0 < s) (hg : 0 < g) :
    s * deriv (fun s ↦ log (g * k / (2 * (s + w) * (s + w + k)))) s = (-s) / (s + w) - s / (s + w + k) := by
  have hder : HasDerivAt (fun s ↦ log (g * k / (2 * (s + w) * (s + w + k)))) _ s :=
    ((hasDerivAt_const _ (g * k)).fun_div ((((hasDerivAt_id' _).add_const w).const_mul 2).fun_mul (((hasDerivAt_id' _).add_const w).add_const k)) (by positivity)).log (by positivity)
  rw [hder.deriv]
  field_simp
  ring

end PressureStepAtTheEndpointOf
